import Mathlib

/-!
# Pairing and capture of interstitial copper by boron acceptors in silicon

Positive interstitial copper ions in p-type silicon are either mobile or bound to immobile, negatively charged boron acceptors, in neutral pairs. Each acceptor holds at most one copper ion. In pairing equilibrium, the pair concentration is K0 times the mobile copper concentration x times the concentration of free acceptors. N0 is the concentration of all acceptors, free and paired.

Around a single acceptor, r is the distance from it, and Rb is the distance at which the unscreened Coulomb energy has the magnitude k_BT. Mobile copper with diffusivity D0 flows steadily and radially towards a free acceptor and is captured at the contact distance ra. Its concentration is prof at distance r and cinf far away.
-/

open Real

namespace PairingAndCaptureOfInterstitialCopper

/-- The pair concentration K0·N0·x/(1 + K0·x) satisfies the mass-action law, in which the free acceptors are all acceptors minus the pairs. -/
theorem pair_concentration_satisfies_mass_action (K0 N0 x : ℝ) (hK0 : 0 < K0) (hN0 : 0 < N0) (hx : 0 < x) :
    K0 * x * (N0 - K0 * N0 * x / (1 + K0 * x)) = K0 * N0 * x / (1 + K0 * x) := by
  field_simp
  ring

/-- The derivative of the total copper concentration, mobile plus paired, with respect to the mobile concentration x is 1 + K0·N0/(1 + K0·x)². -/
theorem deriv_total_copper_wrt_mobile_copper (K0 N0 x : ℝ) (hK0 : 0 < K0) (hN0 : 0 < N0) (hx : 0 < x) :
    deriv (fun x ↦ x + K0 * N0 * x / (1 + K0 * x)) x = 1 + K0 * N0 / (1 + K0 * x) ^ 2 := by
  have hder : HasDerivAt (fun x ↦ x + K0 * N0 * x / (1 + K0 * x)) _ x :=
    (hasDerivAt_id' _).fun_add (((hasDerivAt_id' _).const_mul (K0 * N0)).fun_div (((hasDerivAt_id' _).const_mul K0).const_add 1) (by positivity))
  rw [hder.deriv]
  ring

/-- The product of r² and the Boltzmann factor exp(Rb/r) of the Coulomb attraction has the derivative (2r − Rb)·exp(Rb/r) with respect to r. -/
theorem deriv_radial_boltzmann_weight (r Rb : ℝ) (hr : 0 < r) (hRb : 0 < Rb) :
    deriv (fun r ↦ r ^ 2 * exp (Rb / r)) r = (2 * r - Rb) * exp (Rb / r) := by
  have hder : HasDerivAt (fun r ↦ r ^ 2 * exp (Rb / r)) _ r :=
    ((hasDerivAt_id' _).fun_pow 2).fun_mul ((hasDerivAt_const _ Rb).fun_div (hasDerivAt_id' _) (by positivity)).exp
  rw [hder.deriv]
  field_simp
  ring

/-- For the stated concentration profile around an acceptor, diffusion and Coulomb drift together carry 4π·D0·Rb·cinf/(1 − exp(−Rb/ra)) ions inward per unit time, at every distance r. -/
theorem inward_copper_flow_eq_const (D0 r Rb ra cinf prof : ℝ) (hD0 : 0 < D0) (hr : 0 < r) (hRb : 0 < Rb) (hra : 0 < ra)
    (hcinf : 0 < cinf) (hne : 1 - exp ((-Rb) / ra) ≠ 0)
    (eprof : prof = cinf * (1 - exp (Rb / r - Rb / ra)) / (1 - exp ((-Rb) / ra))) :
    4 * π * r ^ 2 * D0 * (deriv (fun r ↦ cinf * (1 - exp (Rb / r - Rb / ra)) / (1 - exp ((-Rb) / ra))) r + Rb * prof / r ^ 2) = 4 * π * D0 * Rb * cinf / (1 - exp ((-Rb) / ra)) := by
  subst eprof
  have hder : HasDerivAt (fun r ↦ cinf * (1 - exp (Rb / r - Rb / ra)) / (1 - exp ((-Rb) / ra))) _ r :=
    (((((hasDerivAt_const _ Rb).fun_div (hasDerivAt_id' _) (by positivity)).sub_const (Rb / ra)).exp.const_sub 1).const_mul cinf).div_const (1 - exp ((-Rb) / ra))
  rw [hder.deriv]
  field_simp
  ring

/-- The same concentration profile is zero at the contact distance ra. -/
theorem copper_profile_vanishes_at_contact (Rb ra cinf : ℝ) (hRb : 0 < Rb) (hra : 0 < ra) (hcinf : 0 < cinf)
    (hne : 1 - exp ((-Rb) / ra) ≠ 0) :
    cinf * (1 - exp (Rb / ra - Rb / ra)) / (1 - exp ((-Rb) / ra)) = 0 := by
  norm_num

end PairingAndCaptureOfInterstitialCopper
